import Mathlib

/-!
# First-order McKinley–Feshbach ratio for electron scattering by a nucleus

An unpolarised electron beam scatters from a static, bare point nucleus, and final spins are summed. The ratio of the differential cross section to the relativistic Rutherford formula is taken from the McKinley–Feshbach expansion through first order in z, as the polynomial 1 − b²s² + πzbs(1 − s). Here b = v/c is the electron speed divided by the speed of light, s = sin(θ/2) with θ the scattering angle, and z = αZ with α the fine-structure constant and Z the nuclear charge number. Where f appears, it is this first-order ratio.
-/

open Real

namespace FirstOrderMckinleyFeshbachRatioFor

/-- The derivative of the first-order ratio with respect to z at z = 0 is πbs(1 − s). -/
theorem deriv_ratio_coupling_at_zero (s b : ℝ) (hs : 0 < s) (hb : 0 < b) :
    deriv (fun z ↦ 1 - b ^ 2 * s ^ 2 + π * z * b * s * (1 - s)) 0 = π * b * s * (1 - s) := by
  have hder : HasDerivAt (fun z ↦ 1 - b ^ 2 * s ^ 2 + π * z * b * s * (1 - s)) _ 0 :=
    (((((hasDerivAt_id' _).const_mul π).mul_const b).mul_const s).mul_const (1 - s)).const_add (1 - b ^ 2 * s ^ 2)
  rw [hder.deriv]
  ring

/-- In the forward direction, s = 0, the derivative of the first-order ratio with respect to s is πzb. -/
theorem deriv_ratio_sin_half_angle_at_forward (b z : ℝ) (hb : 0 < b) (hz : 0 < z) :
    deriv (fun s ↦ 1 - b ^ 2 * s ^ 2 + π * z * b * s * (1 - s)) 0 = π * z * b := by
  have hder : HasDerivAt (fun s ↦ 1 - b ^ 2 * s ^ 2 + π * z * b * s * (1 - s)) _ 0 :=
    ((((hasDerivAt_id' _).fun_pow 2).const_mul (b ^ 2)).const_sub 1).fun_add (((hasDerivAt_id' _).const_mul (π * z * b)).fun_mul ((hasDerivAt_id' _).const_sub 1))
  rw [hder.deriv]
  ring

/-- For backward scattering, s = 1, the first-order ratio equals 1 − b². -/
theorem ratio_at_backward_scattering (b z : ℝ) (hb : 0 < b) (hz : 0 < z) :
    1 - b ^ 2 * 1 ^ 2 + π * z * b * 1 * (1 - 1) = 1 - b ^ 2 := by
  ring

/-- The derivative of the first-order ratio with respect to b at b = 0 is πzs(1 − s). -/
theorem deriv_ratio_speed_at_zero (s z : ℝ) (hs : 0 < s) (hz : 0 < z) :
    deriv (fun b ↦ 1 - b ^ 2 * s ^ 2 + π * z * b * s * (1 - s)) 0 = π * z * s * (1 - s) := by
  have hder : HasDerivAt (fun b ↦ 1 - b ^ 2 * s ^ 2 + π * z * b * s * (1 - s)) _ 0 :=
    ((((hasDerivAt_id' _).fun_pow 2).mul_const (s ^ 2)).const_sub 1).fun_add ((((hasDerivAt_id' _).const_mul (π * z)).mul_const s).mul_const (1 - s))
  rw [hder.deriv]
  ring

/-- At b = 1, where the electron speed equals the speed of light, the first-order ratio factorises as (1 − s)(1 + s + πzs). -/
theorem ratio_at_light_speed_factorization (s z : ℝ) (hs : 0 < s) (hz : 0 < z) :
    1 - 1 ^ 2 * s ^ 2 + π * z * 1 * s * (1 - s) = (1 - s) * (1 + s + π * z * s) := by
  ring

/-- The negative of the derivative of the first-order ratio with respect to b at b = 1 is 2s² − πzs(1 − s). This is the coefficient of 1 − b in the expansion about b = 1. -/
theorem neg_deriv_ratio_speed_at_light_speed (s z : ℝ) (hs : 0 < s) (hz : 0 < z) :
    -deriv (fun b ↦ 1 - b ^ 2 * s ^ 2 + π * z * b * s * (1 - s)) 1 = 2 * s ^ 2 - π * z * s * (1 - s) := by
  have hder : HasDerivAt (fun b ↦ 1 - b ^ 2 * s ^ 2 + π * z * b * s * (1 - s)) _ 1 :=
    ((((hasDerivAt_id' _).fun_pow 2).mul_const (s ^ 2)).const_sub 1).fun_add ((((hasDerivAt_id' _).const_mul (π * z)).mul_const s).mul_const (1 - s))
  rw [hder.deriv]
  ring

/-- The deviation of the first-order ratio from 1 equals b(b + πz)s times the difference πz/(b + πz) − s. -/
theorem ratio_sub_one_factorization (s b z f : ℝ) (hs : 0 < s) (hb : 0 < b) (hz : 0 < z)
    (ef : f = 1 - b ^ 2 * s ^ 2 + π * z * b * s * (1 - s)) :
    f - 1 = b * (b + π * z) * s * (π * z / (b + π * z) - s) := by
  subst ef
  field_simp
  ring

end FirstOrderMckinleyFeshbachRatioFor
